import Mathlib

/-!
# Force balance and a sum-of-squares identity for the Frenkel–Kontorova chain

A Frenkel–Kontorova chain of particles at positions xₙ, joined by equal springs in a periodic potential, has the dimensionless energy E = Σₙ [½(xₙ₊₁ − xₙ − ω)² + K(1 − cos xₙ)]. Here k is the potential strength K > 0, and om is the natural (unstretched) spring length ω. The position of one particle is x = xₙ; its neighbours are at xp = xₙ₊₁ and xm = xₙ₋₁.

The positive numbers ua, ub, uc, ud, ue are values of uₙ at five consecutive sites. In the stability argument, uₙ = x′ₙ − xₙ is the difference of two ordered equilibria, so that (uₙ₋₁ + uₙ₊₁)/uₙ − 2 = Kcₙ with cₙ = (sin x′ₙ − sin xₙ)/uₙ. The displacements vₙ are va, vb, vc at the sites of ub, uc, ud respectively, and zero elsewhere.
-/

open Real

namespace ForceBalanceAndASumOf

/-- The energy terms containing x, two springs and one potential term, have the derivative −(xp − 2x + xm − k sin x) with respect to x. The natural spring length om does not appear in the result. -/
theorem energy_derivative_in_one_position (x xp xm om k : ℝ) (hk : 0 < k) :
    deriv (fun x ↦ (xp - x - om) ^ 2 / 2 + (x - xm - om) ^ 2 / 2 + k * (1 - cos x)) x = -(xp - 2 * x + xm - k * sin x) := by
  have hder : HasDerivAt (fun x ↦ (xp - x - om) ^ 2 / 2 + (x - xm - om) ^ 2 / 2 + k * (1 - cos x)) _ x :=
    ((((((hasDerivAt_id' _).const_sub xp).sub_const om).fun_pow 2).div_const 2).fun_add (((((hasDerivAt_id' _).sub_const xm).sub_const om).fun_pow 2).div_const 2)).fun_add (((hasDerivAt_id' _).cos.const_sub 1).const_mul k)
  rw [hder.deriv]
  ring

/-- The next position given by the standard map, xₙ₊₁ = x + (x − xm + k sin x), satisfies the force balance xₙ₊₁ − 2x + xm = k sin x. -/
theorem standard_map_step_satisfies_force_balance (x xm k : ℝ) (hk : 0 < k) :
    x + (x - xm + k * sin x) - 2 * x + xm = k * sin x := by
  ring

/-- For displacements vₙ of three consecutive particles and positive uₙ, the quadratic form Σₙ [(vₙ₊₁ − vₙ)² + ((uₙ₋₁ + uₙ₊₁)/uₙ − 2)vₙ²] equals the sum of uₙuₙ₊₁(vₙ₊₁/uₙ₊₁ − vₙ/uₙ)² over the four springs attached to these particles. -/
theorem three_site_quadratic_form_eq_weighted_sum_of_squares (ua ub uc ud ue va vb vc : ℝ) (hua : 0 < ua) (hub : 0 < ub) (huc : 0 < uc) (hud : 0 < ud)
    (hue : 0 < ue) :
    va ^ 2 + (vb - va) ^ 2 + (vc - vb) ^ 2 + vc ^ 2 + ((ua + uc) / ub - 2) * va ^ 2 + ((ub + ud) / uc - 2) * vb ^ 2 + ((uc + ue) / ud - 2) * vc ^ 2 = ua * ub * (va / ub) ^ 2 + ub * uc * (vb / uc - va / ub) ^ 2 + uc * ud * (vc / ud - vb / uc) ^ 2 + ud * ue * (vc / ud) ^ 2 := by
  field_simp
  ring

end ForceBalanceAndASumOf
